import Mathlib

/-!
# Charge balance of a plasma-facing wafer under a two-level bias

A wafer faces a plasma of constant potential and is biased periodically through a capacitor, so it collects no net charge per period. The ion current is constant. The Maxwellian electron current is proportional to exp(−η), where the barrier η is the plasma potential minus the wafer potential, divided by the electron temperature in volts. At the floating barrier η_f the two currents are equal, so charge balance requires their ratio, exp(η_f − η), to average to 1.

A rectangular waveform alternates between a collecting level η_L and a plateau η_H. In the theorems, a = η_f − η_L > 0 and b = η_H − η_f > 0. The fraction of the period spent at the collecting level is d = (1 − exp(−b))/(exp(a) − exp(−b)). The variable z stands for exp(−b), so z = 0 corresponds to an infinitely deep plateau.
-/

open Real

namespace ChargeBalanceOfAPlasmaFacing

/-- Spending the fraction d = (1 − exp(−b))/(exp(a) − exp(−b)) of the period at the collecting level and the rest on the plateau satisfies charge balance: d·exp(a) + (1 − d)·exp(−b) = 1. -/
theorem collecting_fraction_satisfies_charge_balance (a b : ℝ) (ha : 0 < a) (hb : 0 < b) (hne : exp a - exp (-b) ≠ 0) :
    (1 - exp (-b)) / (exp a - exp (-b)) * exp a + (1 - (1 - exp (-b)) / (exp a - exp (-b))) * exp (-b) = 1 := by
  field_simp
  ring

/-- The derivative of the collecting fraction (1 − z)/(exp(a) − z) with respect to z = exp(−b), taken at the deep-plateau limit z = 0, equals −exp(−a)·(1 − exp(−a)). -/
theorem collecting_fraction_slope_at_deep_plateau (a : ℝ) (ha : 0 < a) (hne : exp a - 0 ≠ 0) :
    deriv (fun z ↦ (1 - z) / (exp a - z)) 0 = (-exp (-a)) * (1 - exp (-a)) := by
  have hder : HasDerivAt (fun z ↦ (1 - z) / (exp a - z)) _ 0 :=
    ((hasDerivAt_id' _).const_sub 1).fun_div ((hasDerivAt_id' _).const_sub (exp a)) (by positivity)
  rw [hder.deriv]
  simp only [Real.exp_add, Real.exp_sub, Real.exp_neg]
  field_simp
  ring

end ChargeBalanceOfAPlasmaFacing
